# Nonnegative invariant weights of a finite Markov chain from the diagonal cofactors of $I-P$

When a Monte Carlo update rule violates detailed balance, ratios of forward to backward transition probabilities need not give the ratios of its stationary weights. If the weights are guessed from those ratios, the averages computed with them can belong to the wrong ensemble. The problem is to find the correct weights from the transition probabilities alone.

Let $P_{ij}$ be the probability that one update takes state $i$ to state $j$. A stationary distribution is a row vector $p$ with nonnegative entries, $pP=p$ and total one. The parts below obtain it from determinants, provided that a certain sum of determinants is not zero. For a state space small enough to enumerate, this gives reference weights with which a sampler's histogram can be compared. That the normalised histogram of a long run approaches the normalised weights is a separate statement, the ergodic theorem for finite chains, which is not proved here.

## Transition matrices and cofactor weights

The states form a finite type `n`, and matrices have real entries.

```lean
import Mathlib

open Matrix

namespace StationaryCofactors

variable {n : Type*} [Fintype n]
```

Rows are labelled by the state before the update, so it is the rows of $P$ that sum to one. Texts on master equations often use the transposed convention.

```lean
/-- A matrix of transition probabilities: entries are nonnegative and each row sums to one. -/
structure IsRowStochastic (P : Matrix n n ℝ) : Prop where
  nonneg : ∀ i j, 0 ≤ P i j
  row_sum : ∀ i, ∑ j, P i j = 1
```

For a square matrix $B$, the adjugate entry $\operatorname{adj}(B)_{ij}$ is the determinant of $B$ after row $j$ has been replaced by the unit row vector $e_i$. The weight of state $i$ is defined as
$$w_i=\operatorname{adj}(I-P)_{ii},$$
which is the determinant of $I-P$ with row $i$ and column $i$ deleted. For a single state this is the empty determinant, $1$. The weights are not normalised. In Lean, $w$ is `cofactorWeight P`.

```lean
variable [DecidableEq n]

/-- The cofactor weight of state `i`: the `i`-th diagonal entry of the adjugate of `I - P`. -/
noncomputable def cofactorWeight (P : Matrix n n ℝ) (i : n) : ℝ :=
  (1 - P).adjugate i i
```

## (a) Adjugate columns and a null vector

Let $Bv=0$. Show that the entries of $\operatorname{adj}(B)$ satisfy the following relation, which for $v\neq0$ makes each column a multiple of $v$:
$$v_k\operatorname{adj}(B)_{ij}=v_i\operatorname{adj}(B)_{kj}\quad\text{for all } i,k,j.$$

**Solution.** If $v=0$, both sides vanish. Otherwise replace row $j$ of $B$ by $r=v_ke_i-v_ie_k$. This row satisfies $r\cdot v=v_kv_i-v_iv_k=0$, and the other rows are orthogonal to $v$ because $Bv=0$. The new matrix has the nonzero null vector $v$, so its determinant is zero. The determinant is linear in row $j$, hence
$$0=v_k\operatorname{adj}(B)_{ij}-v_i\operatorname{adj}(B)_{kj}.$$

In Lean, `B *ᵥ v` is the matrix acting on a column vector. The step `hdet` shows that the modified matrix is singular, treating row `j` and the other rows separately. The step `hadd` uses linearity: adding $v_ie_k$ to $r$ gives $v_ke_i$, and the scalars are then taken out of the determinants.

```lean
/-- If `B v = 0`, then `v k * adj(B) i j = v i * adj(B) k j` for all `i`, `k`, `j`. For nonzero `v`
this says that each column of the adjugate of `B` is a multiple of `v`. -/
theorem adjugate_column_proportional (B : Matrix n n ℝ) (v : n → ℝ)
    (h : B *ᵥ v = 0) (i k j : n) :
    v k * B.adjugate i j = v i * B.adjugate k j := by
  by_cases hv : v = 0
  · simp [hv]
  -- the replacement row is orthogonal to `v`, so the new matrix is still singular
  have hdet : (B.updateRow j
      (v k • Pi.single i (1 : ℝ) - v i • Pi.single k (1 : ℝ))).det = 0 := by
    refine Matrix.exists_mulVec_eq_zero_iff.mp ⟨v, hv, ?_⟩
    funext r
    by_cases hr : r = j
    · rw [hr]
      change (B.updateRow j
        (v k • Pi.single i (1 : ℝ) - v i • Pi.single k (1 : ℝ))) j ⬝ᵥ v = 0
      rw [Matrix.updateRow_self, sub_dotProduct, smul_dotProduct, smul_dotProduct,
        single_dotProduct, single_dotProduct, smul_eq_mul, smul_eq_mul]
      ring
    · change (B.updateRow j
        (v k • Pi.single i (1 : ℝ) - v i • Pi.single k (1 : ℝ))) r ⬝ᵥ v = 0
      rw [Matrix.updateRow_ne hr]
      exact congrFun h r
  -- linearity of the determinant in the replaced row
  have hadd := Matrix.det_updateRow_add B j
    (v k • Pi.single i (1 : ℝ) - v i • Pi.single k (1 : ℝ)) (v i • Pi.single k (1 : ℝ))
  rw [sub_add_cancel, hdet, zero_add, Matrix.det_updateRow_smul,
    Matrix.det_updateRow_smul] at hadd
  rw [Matrix.adjugate_apply, Matrix.adjugate_apply]
  exact hadd
```

## (b) The constant vector

Let every row of $P$ sum to one, and let $\mathbf 1$ be the column vector of ones. Show that
$$(I-P)\mathbf 1=0.$$

**Solution.** Component $i$ is $1-\sum_jP_{ij}=1-1=0$.

The signs of the entries play no role, so the Lean hypothesis `hP` contains only the row sums. The proof expands one component in the same way.

```lean
/-- If each row of `P` sums to one, then `I - P` annihilates the constant vector. -/
theorem one_sub_mulVec_const (P : Matrix n n ℝ) (hP : ∀ i, ∑ j, P i j = 1) :
    (1 - P) *ᵥ (fun _ => (1 : ℝ)) = 0 := by
  funext i
  rw [Matrix.sub_mulVec, Matrix.one_mulVec]
  change (1 : ℝ) - ∑ j, P i j * 1 = 0
  simp only [mul_one, hP i, sub_self]
```

## (c) Equal rows

Under the same hypothesis, show that all rows of the adjugate coincide:
$$\operatorname{adj}(I-P)_{ij}=w_j\quad\text{for all } i,j.$$

**Solution.** By (b), part (a) applies to $B=I-P$ and $v=\mathbf 1$. With $k=j$ it reads
$$\operatorname{adj}(I-P)_{ij}=\operatorname{adj}(I-P)_{jj}=w_j.$$

The Lean proof makes this substitution and removes the factors of one.

```lean
/-- If each row of `P` sums to one, then every row of the adjugate of `I - P` is the
vector of cofactor weights. -/
theorem adjugate_row_eq_weight (P : Matrix n n ℝ) (hP : ∀ i, ∑ j, P i j = 1) (i j : n) :
    (1 - P).adjugate i j = cofactorWeight P j := by
  have h := adjugate_column_proportional (1 - P) _ (one_sub_mulVec_const P hP) i j j
  simp only [one_mul] at h
  exact h
```

## (d) The sign of a determinant with losses

Let $Q$ have nonnegative entries and row sums at most one, as for a walker that may disappear during a step. Show that
$$\det(I-Q)\ge 0.$$

**Solution.** Suppose that the determinant is negative. The function $f(t)=\det(I-tQ)$ is continuous, with $f(0)=1$ and $f(1)<0$, so $f(t)=0$ for some $t$ with $0\le t<1$. Then there is a vector $v\neq0$ with $v=tQv$. Choose $m$ such that $|v_m|$ is largest; it is positive. Now
$$|v_m|=t\Bigl|\sum_jQ_{mj}v_j\Bigr|\le t\sum_jQ_{mj}|v_j|\le t|v_m|<|v_m|,$$
which is a contradiction.

In Lean, `intermediate_value_Icc'` supplies $t$, and `hlt` excludes $t=1$. `Finite.exists_max` chooses $m$, `heq` is the equation $v=tQv$ at that entry, and `hb` bounds the sum. The last `linarith` combines the inequalities.

```lean
/-- If `Q` has nonnegative entries and row sums at most one, then `det (I - Q)` is
nonnegative. -/
theorem det_one_sub_nonneg (Q : Matrix n n ℝ) (h0 : ∀ i j, 0 ≤ Q i j)
    (h1 : ∀ i, ∑ j, Q i j ≤ 1) : 0 ≤ (1 - Q).det := by
  by_contra hcon
  have hneg : (1 - Q).det < 0 := not_le.mp hcon
  have hc : Continuous fun t : ℝ => (1 - t • Q).det :=
    (continuous_const.sub (continuous_id.smul continuous_const)).matrix_det
  have hmem : (0 : ℝ) ∈ Set.Icc ((1 - (1 : ℝ) • Q).det) ((1 - (0 : ℝ) • Q).det) :=
    ⟨by rw [one_smul]; exact hneg.le, by simp⟩
  -- a negative determinant would force a zero at some damping factor `t < 1`
  obtain ⟨t, ⟨ht0, ht1⟩, ht⟩ :=
    intermediate_value_Icc' (zero_le_one' ℝ) hc.continuousOn hmem
  have ht' : (1 - t • Q).det = 0 := ht
  have hlt : t < 1 := lt_of_le_of_ne ht1 (by
    intro h
    rw [h, one_smul] at ht'
    exact hneg.ne ht')
  obtain ⟨v, hv, hker⟩ := Matrix.exists_mulVec_eq_zero_iff.mpr ht'
  obtain ⟨i₀, hi⟩ := Function.ne_iff.mp hv
  have hi₀ : v i₀ ≠ 0 := hi
  have : Nonempty n := ⟨i₀⟩
  -- compare both sides of `v = t Q v` at an entry of largest modulus
  obtain ⟨m, hm⟩ := Finite.exists_max (fun i => |v i|)
  have hpos : 0 < |v m| := (abs_pos.mpr hi₀).trans_le (hm i₀)
  have heq : v m = t * ∑ j, Q m j * v j := by
    have h := congrFun hker m
    rw [Matrix.sub_mulVec, Matrix.one_mulVec, Matrix.smul_mulVec] at h
    have h' : v m - t * ∑ j, Q m j * v j = 0 := h
    linarith
  have hb : |∑ j, Q m j * v j| ≤ |v m| := by
    calc |∑ j, Q m j * v j| ≤ ∑ j, |Q m j * v j| := Finset.abs_sum_le_sum_abs _ _
      _ ≤ ∑ j, Q m j * |v m| := Finset.sum_le_sum fun j _ => by
          rw [abs_mul, abs_of_nonneg (h0 m j)]
          exact mul_le_mul_of_nonneg_left (hm j) (h0 m j)
      _ = (∑ j, Q m j) * |v m| := by rw [Finset.sum_mul]
      _ ≤ |v m| := mul_le_of_le_one_left (abs_nonneg _) (h1 m)
  have habs : |v m| = t * |∑ j, Q m j * v j| := by
    calc |v m| = |t * ∑ j, Q m j * v j| := congrArg abs heq
      _ = t * |∑ j, Q m j * v j| := by rw [abs_mul, abs_of_nonneg ht0]
  have ha := mul_le_mul_of_nonneg_left hb ht0
  have hs := mul_lt_mul_of_pos_right hlt hpos
  linarith
```

## (e) The sign of the weights

Let $P$ be row-stochastic. Show that
$$w_i\ge0\quad\text{for all } i.$$

**Solution.** By definition, $w_i$ is the determinant of $I-P$ with row $i$ replaced by $e_i$. Let $Q$ be $P$ with row $i$ set to zero. Row $i$ of $I-Q$ is $e_i$, and its other rows are those of $I-P$, so $w_i=\det(I-Q)$. The entries of $Q$ are nonnegative; its row sums are zero in row $i$ and one elsewhere. Part (d) gives the claim.

The equality of the two matrices is `hmat`. The two remaining goals are the hypotheses of (d), each checked for row `i` and for the other rows.

```lean
/-- The cofactor weights of a row-stochastic matrix are nonnegative. -/
theorem cofactorWeight_nonneg (P : Matrix n n ℝ) (hP : IsRowStochastic P) (i : n) :
    0 ≤ cofactorWeight P i := by
  -- the weight is the determinant of `I - P` with row `i` of `P` erased
  have hmat : (1 - P).updateRow i (Pi.single i 1) = 1 - P.updateRow i 0 := by
    ext r s
    by_cases hr : r = i
    · subst hr
      simp [Matrix.updateRow_apply, Matrix.one_apply, Pi.single_apply, eq_comm]
    · simp [Matrix.updateRow_apply, hr]
  rw [cofactorWeight, Matrix.adjugate_apply, hmat]
  apply det_one_sub_nonneg
  · intro r s
    by_cases hr : r = i
    · simp [Matrix.updateRow_apply, hr]
    · simpa [Matrix.updateRow_apply, hr] using hP.nonneg r s
  · intro r
    by_cases hr : r = i
    · simp [Matrix.updateRow_apply, hr]
    · simp [Matrix.updateRow_apply, hr, hP.row_sum r]
```

## (f) Invariance under an update

For row-stochastic $P$, show that the weights also satisfy
$$wP=w.$$

**Solution.** If there are no states, there is nothing to check. Otherwise $\mathbf 1$ is a nonzero null vector of $I-P$ by (b), so $\det(I-P)=0$ and
$$\operatorname{adj}(I-P)\,(I-P)=\det(I-P)\,I=0.$$
Hence $\operatorname{adj}(I-P)=\operatorname{adj}(I-P)\,P$. The $(j,j)$ entry of this equation, with (c), is
$$w_j=\sum_k\operatorname{adj}(I-P)_{jk}P_{kj}=\sum_kw_kP_{kj}.$$

The Lean theorem joins three statements: nonnegativity from (e), invariance, and the equal rows from (c). Here `ᵥ*` is a row vector times a matrix, `hd` is the vanishing determinant, and `h2` is the $(j,j)$ entry. The theorem allows $w=0$, a case that occurs in (h).

```lean
/-- For a row-stochastic `P`, the cofactor weights `w` are nonnegative and satisfy `w P = w`,
and every row of the adjugate of `I - P` equals `w`. -/
theorem cofactorWeight_stationary (P : Matrix n n ℝ) (hP : IsRowStochastic P) :
    (∀ i, 0 ≤ cofactorWeight P i) ∧ cofactorWeight P ᵥ* P = cofactorWeight P ∧
      ∀ i j, (1 - P).adjugate i j = cofactorWeight P j := by
  refine ⟨cofactorWeight_nonneg P hP, ?_, adjugate_row_eq_weight P hP.row_sum⟩
  funext j
  have hd : (1 - P).det = 0 := Matrix.exists_mulVec_eq_zero_iff.mp
    ⟨fun _ => 1, fun h => one_ne_zero (congrFun h j), one_sub_mulVec_const P hP.row_sum⟩
  -- the adjugate times a singular matrix vanishes
  have h : (1 - P).adjugate * (1 - P) = 0 := by
    rw [Matrix.adjugate_mul, hd, zero_smul]
  rw [mul_sub, mul_one, sub_eq_zero] at h
  have h2 := congrFun (congrFun h j) j
  rw [Matrix.mul_apply] at h2
  simp only [adjugate_row_eq_weight P hP.row_sum] at h2
  exact h2.symm
```

## (g) Comparison with a stationary vector

Let the rows of $P$ sum to one, and let $p$ satisfy $pP=p$ and $\sum_ip_i=1$. Show that
$$w_j=\Bigl(\sum_kw_k\Bigr)p_j\quad\text{for all } j.$$

**Solution.** Transposing $p(I-P)=0$ gives $(I-P)^{\mathsf T}p=0$, with $p$ now read as a column. The adjugate of a transpose is the transpose of the adjugate, so by (c)
$$\operatorname{adj}\bigl((I-P)^{\mathsf T}\bigr)_{il}=\operatorname{adj}(I-P)_{li}=w_i.$$
Part (a), applied to $(I-P)^{\mathsf T}$ and $p$, gives $p_kw_j=p_jw_k$. Summing over $k$ and using $\sum_kp_k=1$ yields the claim.

The three steps are `hker`, `he` and `hprop`, and the final `calc` does the sum. The entries of $p$ are not assumed to be nonnegative.

```lean
/-- If each row of `P` sums to one, and `p` satisfies `p P = p` and has total one, then the
cofactor weights are `p` times their own total. -/
theorem cofactorWeight_eq_total_mul (P : Matrix n n ℝ) (hP : ∀ i, ∑ j, P i j = 1)
    (p : n → ℝ) (hp : p ᵥ* P = p) (hs : ∑ i, p i = 1) (j : n) :
    cofactorWeight P j = (∑ k, cofactorWeight P k) * p j := by
  have hker : (1 - P)ᵀ *ᵥ p = 0 := by
    rw [Matrix.mulVec_transpose, Matrix.vecMul_sub, Matrix.vecMul_one, hp, sub_self]
  have he : ∀ i l, (1 - P)ᵀ.adjugate i l = cofactorWeight P i := fun i l => by
    rw [← Matrix.adjugate_transpose, Matrix.transpose_apply, adjugate_row_eq_weight P hP]
  have hprop : ∀ k, p k * cofactorWeight P j = p j * cofactorWeight P k := fun k => by
    have h := adjugate_column_proportional _ p hker j k j
    rwa [he, he] at h
  calc cofactorWeight P j = (∑ k, p k) * cofactorWeight P j := by rw [hs, one_mul]
    _ = ∑ k, p k * cofactorWeight P j := by rw [Finset.sum_mul]
    _ = ∑ k, cofactorWeight P k * p j :=
        Finset.sum_congr rfl fun k _ => by rw [hprop k, mul_comm]
    _ = (∑ k, cofactorWeight P k) * p j := by rw [Finset.sum_mul]
```

## (h) Normalisation

Keep the hypotheses of (g), and let $\sum_kw_k\ne0$. Show that
$$p_j=\frac{w_j}{\sum_kw_k}\quad\text{for all } j.$$

**Solution.** Divide the equation of (g) by $\sum_kw_k$.

There is thus at most one such $p$. The theorem takes $p$ as given; that one exists for row-stochastic $P$ with nonzero total weight follows by dividing the result of (f) by the total, a line left to the reader.

Without the condition on the total, the formula fails. Take two states that never exchange, $P=I$. Then $I-P=0$, the adjugate of the $2\times2$ zero matrix is zero, and $w=(0,0)$. Every $p$ with total one satisfies $pP=p$, and the weights cannot select one. Lean evaluates the quotient $0/0$ as $0$, so the formula would give $p=(0,0)$, whose total is not one.

In the Lean proof, `eq_div_iff` clears the denominator and (g) finishes.

```lean
/-- If each row of `P` sums to one and the cofactor weights have nonzero total, then any `p`
with `p P = p` and total one is the normalised vector of cofactor weights. -/
theorem stationary_eq_normalized_weight (P : Matrix n n ℝ) (hP : ∀ i, ∑ j, P i j = 1)
    (hw : ∑ k, cofactorWeight P k ≠ 0) (p : n → ℝ) (hp : p ᵥ* P = p)
    (hs : ∑ i, p i = 1) (j : n) :
    p j = cofactorWeight P j / ∑ k, cofactorWeight P k := by
  rw [eq_div_iff hw, mul_comm]
  exact (cofactorWeight_eq_total_mul P hP p hp hs j).symm
```

## (i) Two states

Let $a$ be the probability of hopping from the first state to the second, and $b$ that of hopping back. Show that
$$w=(b,a).$$

**Solution.** Here
$$I-P=\begin{pmatrix}a&-a\\-b&b\end{pmatrix},\qquad \operatorname{adj}(I-P)=\begin{pmatrix}b&a\\b&a\end{pmatrix}.$$
The rows agree, as (c) requires, and the diagonal is $(b,a)$. If $a+b\neq0$, the normalised weights are $b/(a+b)$ and $a/(a+b)$: the state that is left less readily has the larger weight.

The Lean statement holds for all real `a` and `b`, whether or not they are probabilities. The proof treats the two components in turn with the formula for a $2\times2$ adjugate.

```lean
/-- For two states with hopping probabilities `a` (first to second) and `b` (second to first),
the cofactor weights are `b` and `a`. -/
theorem cofactorWeight_two_state (a b : ℝ) :
    cofactorWeight !![1 - a, a; b, 1 - b] = ![b, a] := by
  ext i
  fin_cases i <;> simp [cofactorWeight, Matrix.adjugate_fin_two]

end StationaryCofactors
```

```lean
#print axioms StationaryCofactors.cofactorWeight_nonneg
#print axioms StationaryCofactors.cofactorWeight_stationary
#print axioms StationaryCofactors.stationary_eq_normalized_weight
#print axioms StationaryCofactors.cofactorWeight_two_state
```

```
'StationaryCofactors.cofactorWeight_nonneg' depends on axioms: [propext, Classical.choice, Quot.sound]
'StationaryCofactors.cofactorWeight_stationary' depends on axioms: [propext, Classical.choice, Quot.sound]
'StationaryCofactors.stationary_eq_normalized_weight' depends on axioms: [propext, Classical.choice, Quot.sound]
'StationaryCofactors.cofactorWeight_two_state' depends on axioms: [propext, Classical.choice, Quot.sound]
```
